import Mathlib

/-!
# Cumulants of an ion's path length under nuclear and electronic stopping

An ion (mass M₁, initial energy E) stops in a random target (atomic mass M₂, number density N) through independent elastic collisions with dσ ∝ E^(−1/2)T^(−3/2)dT and energy transfer T ≤ gE, where g = 4M₁M₂/(M₁+M₂)². The nuclear stopping cross-section Sₙ is constant, and L = E/(NSₙ). The total path length R has cumulants κⱼ.

Without electronic stopping, ⟨R⟩ = L, m2 = ⟨R²⟩/L² and m3 = ⟨R³⟩/L³. The collision integrals f2, f3 and the moment recursion are premises. cum2, cum3, vv are closed forms for κ₂/L², κ₃/L³, κ₂/κ₁².

With continuous electronic stopping Sₑ ∝ √E, x is the remaining energy fraction and w = Sₙ/(Sₙ+Sₑ) at energy xE. To leading order in g, κⱼ = Lʲgʲ⁻¹bⱼ, where bⱼ is an integral over 0≤x≤1. Its integrand follows by series inversion from wx/3, wx²/5, wx³/7, which equal ∫Tʲdσ/[(Sₙ+Sₑ)(gE)ʲ⁻¹] at energy xE for j=2,3,4.
-/

open Real

namespace CumulantsOfAnIonSPath

/-- For nuclear stopping alone, with f2 = 1 − g/6 and second moment m2 = 1/f2, the variance of the path length in units of L², m2 − 1, equals g/(6·f2). -/
theorem second_cumulant_closed_form (g f2 cum2 m2 : ℝ) (hg : 0 < g) (hne : 6 * f2 ≠ 0) (hne1 : f2 ≠ 0) (ef2 : f2 = 1 - g / 6)
    (ecum2 : cum2 = g / (6 * f2)) (em2 : m2 = 1 / f2) :
    m2 - 1 = cum2 := by
  subst em2 ecum2 ef2
  grind

/-- For nuclear stopping alone, with f2 = 1 − g/6, f3 = 1 − g/3 + g²/15 and moments m2 = 1/f2, m3 = m2/f3, the third cumulant in units of L³, m3 − 3·m2 + 2, equals g²(2 − g)/(45·f2·f3). -/
theorem third_cumulant_closed_form (g f2 f3 cum3 m2 m3 : ℝ) (hg : 0 < g) (hne : 45 * f2 * f3 ≠ 0) (hne1 : f2 ≠ 0)
    (hne2 : f3 ≠ 0) (ef2 : f2 = 1 - g / 6) (ef3 : f3 = 1 - g / 3 + g ^ 2 / 15)
    (ecum3 : cum3 = g ^ 2 * (2 - g) / (45 * f2 * f3)) (em2 : m2 = 1 / f2)
    (em3 : m3 = m2 / f3) :
    m3 - 3 * m2 + 2 = cum3 := by
  subst em3 em2 ecum3 ef3 ef2
  grind

/-- For nuclear stopping alone, the relative variance g/(6·f2) of the path length, with f2 = 1 − g/6, equals g/(6 − g). -/
theorem relative_variance_closed_form (g f2 cum2 vv : ℝ) (hg : 0 < g) (hne : 6 * f2 ≠ 0) (hne1 : 6 - g ≠ 0)
    (ef2 : f2 = 1 - g / 6) (ecum2 : cum2 = g / (6 * f2)) (evv : vv = g / (6 - g)) :
    cum2 = vv := by
  subst evv ecum2 ef2
  ring

/-- The integrand of b₃ in the form given by the series inversion, w³[3(wx/3)² − wx²/5], simplifies to x²(w⁵/3 − w⁴/5). -/
theorem third_cumulant_integrand_with_electronic_stopping (x w : ℝ) (hx : 0 < x) (hw : 0 < w) :
    w ^ 3 * (3 * (w * x / 3) ^ 2 - w * x ^ 2 / 5) = x ^ 2 * (w ^ 5 / 3 - w ^ 4 / 5) := by
  ring

/-- The integrand of b₄ in the form given by the series inversion, w⁴[15(wx/3)³ − 10(wx/3)(wx²/5) + wx³/7], simplifies to x³(5w⁷/9 − 2w⁶/3 + w⁵/7). -/
theorem fourth_cumulant_integrand_with_electronic_stopping (x w : ℝ) (hx : 0 < x) (hw : 0 < w) :
    w ^ 4 * (15 * (w * x / 3) ^ 3 - 10 * (w * x / 3) * (w * x ^ 2 / 5) + w * x ^ 3 / 7) = x ^ 3 * (5 * w ^ 7 / 9 - 2 * w ^ 6 / 3 + w ^ 5 / 7) := by
  ring

end CumulantsOfAnIonSPath
